import Mathlib

/-!
# Curvature of an elastic disc with a circular film patch

A thin, isotropic, linearly elastic disc of radius b with a free edge carries a much thinner, concentric film patch of radius a. The film force per length is uniform and equal in all in-plane directions; deflections are small. D is the bending stiffness of the disc, nu its Poisson ratio, and m the film force per length times half the disc thickness.

The slope is the derivative of the deflection with respect to the radial coordinate r. Inside the patch it is Ks·r, or K·r, with the curvature Ks or K. Outside it is ph = As·r + Bs/r. As and Bs are given by the model; A and B are the same coefficients taken as measured quantities. From these follow qs = A·b²/B, which stands for (1 − ν)/(1 + ν), the Poisson ratio ns, and the squared patch radius a2s.
-/

open Real

namespace CurvatureOfAnElasticDiscWith

/-- Outside the patch, the sum of the squared radial and hoop curvatures and 2·nu times their product equals 2(1 + nu)·As² + 2(1 − nu)·Bs²/r⁴. -/
theorem bending_energy_integrand_outside_patch (r a b D m nu As Bs ph : ℝ) (hr : 0 < r) (ha : 0 < a) (hb : 0 < b) (hD : 0 < D)
    (hm : 0 < m) (hnu : 0 < nu)
    (eAs : As = (1 - nu) / (1 + nu) * m * a ^ 2 / (2 * D * b ^ 2))
    (eBs : Bs = m * a ^ 2 / (2 * D)) (eph : ph = As * r + Bs / r) :
    (deriv (fun r ↦ (1 - nu) / (1 + nu) * m * a ^ 2 / (2 * D * b ^ 2) * r + m * a ^ 2 / (2 * D) / r) r) ^ 2 + (ph / r) ^ 2 + 2 * nu * deriv (fun r ↦ (1 - nu) / (1 + nu) * m * a ^ 2 / (2 * D * b ^ 2) * r + m * a ^ 2 / (2 * D) / r) r * ph / r = 2 * (1 + nu) * As ^ 2 + 2 * (1 - nu) * Bs ^ 2 / r ^ 4 := by
  subst eph eBs eAs
  have hder : HasDerivAt (fun r ↦ (1 - nu) / (1 + nu) * m * a ^ 2 / (2 * D * b ^ 2) * r + m * a ^ 2 / (2 * D) / r) _ r :=
    ((hasDerivAt_id' _).const_mul ((1 - nu) / (1 + nu) * m * a ^ 2 / (2 * D * b ^ 2))).fun_add ((hasDerivAt_const _ (m * a ^ 2 / (2 * D))).fun_div (hasDerivAt_id' _) (by positivity))
  rw [hder.deriv]
  field_simp
  ring

/-- When the patch radius equals the disc radius, the formula for the curvature inside the patch reduces to m/(D(1 + nu)). -/
theorem inside_curvature_at_full_coverage (b D m nu : ℝ) (hb : 0 < b) (hD : 0 < D) (hm : 0 < m) (hnu : 0 < nu) :
    m / (2 * D) * (1 + (1 - nu) / (1 + nu) * b ^ 2 / b ^ 2) = m / (D * (1 + nu)) := by
  field_simp
  ring

/-- At the patch edge, the radial curvature given by the inside solution exceeds that given by the outside solution by m/D. -/
theorem radial_curvature_drop_at_patch_edge (a b D m nu Ks : ℝ) (ha : 0 < a) (hb : 0 < b) (hD : 0 < D) (hm : 0 < m) (hnu : 0 < nu)
    (eKs : Ks = m / (2 * D) * (1 + (1 - nu) / (1 + nu) * a ^ 2 / b ^ 2)) :
    Ks - deriv (fun r ↦ (1 - nu) / (1 + nu) * m * a ^ 2 / (2 * D * b ^ 2) * r + m * a ^ 2 / (2 * D) / r) a = m / D := by
  subst eKs
  have hder : HasDerivAt (fun r ↦ (1 - nu) / (1 + nu) * m * a ^ 2 / (2 * D * b ^ 2) * r + m * a ^ 2 / (2 * D) / r) _ a :=
    ((hasDerivAt_id' _).const_mul ((1 - nu) / (1 + nu) * m * a ^ 2 / (2 * D * b ^ 2))).fun_add ((hasDerivAt_const _ (m * a ^ 2 / (2 * D))).fun_div (hasDerivAt_id' _) (by positivity))
  rw [hder.deriv]
  field_simp
  ring

end CurvatureOfAnElasticDiscWith
